import Mathlib

/-!
# Potential and kinetic parts of the gradient coefficient of the correlation energy

For a slowly varying, spin-unpolarized electron density n, the second-order gradient term of the correlation energy is the volume integral of C(r)|∇n|²/n^(4/3), in Hartree atomic units. Here r is the local Wigner–Seitz radius.

Density scaling, taken as a premise, gives the coefficient lam·C(lam·r) at electron-repulsion coupling strength lam. Its lam-derivative is the coefficient in the adiabatic integrand. At lam = 1 this derivative is the potential part; C minus it is the kinetic part. The splitting rule gives these parts as C + r·dC/dr and −r·dC/dr. Compression, dividing lengths by g, gives the coefficient g·C(r/g), with n and r referring to the original density.

The model coefficients C(r) are K0·(1+B·r), K0/(1+B·r) and K0·exp(−B·r). K0 is the high-density value C(0), and the inverse length B sets how quickly C varies with r. All variables are positive.
-/

open Real

namespace PotentialAndKineticPartsOfThe

/-- For the falling coefficient C(r) = K0/(1 + B·r), the derivative of lam·C(lam·r) with respect to lam at lam = 1, which is the potential part, equals C + r·dC/dr. -/
theorem potential_part_of_falling_coefficient_obeys_splitting_rule (r B K0 : ℝ) (hr : 0 < r) (hB : 0 < B) (hK0 : 0 < K0) :
    deriv (fun lam ↦ lam * K0 / (1 + B * lam * r)) 1 = K0 / (1 + B * r) + r * deriv (fun r ↦ K0 / (1 + B * r)) r := by
  have hder1 : HasDerivAt (fun lam ↦ lam * K0 / (1 + B * lam * r)) _ 1 :=
    ((hasDerivAt_id' _).mul_const K0).fun_div ((((hasDerivAt_id' _).const_mul B).mul_const r).const_add 1) (by positivity)
  have hder2 : HasDerivAt (fun r ↦ K0 / (1 + B * r)) _ r :=
    (hasDerivAt_const _ K0).fun_div (((hasDerivAt_id' _).const_mul B).const_add 1) (by positivity)
  rw [hder1.deriv, hder2.deriv]
  field_simp
  ring

/-- For the exponential coefficient C(r) = K0·exp(−B·r), the kinetic part, C minus the derivative of lam·C(lam·r) with respect to lam at lam = 1, equals −r·dC/dr. -/
theorem kinetic_part_of_exponential_coefficient_obeys_splitting_rule (r B K0 : ℝ) (hr : 0 < r) (hB : 0 < B) (hK0 : 0 < K0) :
    K0 * exp ((-B) * r) - deriv (fun lam ↦ lam * K0 * exp ((-B) * lam * r)) 1 = (-r) * deriv (fun r ↦ K0 * exp ((-B) * r)) r := by
  have hder1 : HasDerivAt (fun lam ↦ lam * K0 * exp ((-B) * lam * r)) _ 1 :=
    ((hasDerivAt_id' _).mul_const K0).fun_mul (((hasDerivAt_id' _).const_mul (-B)).mul_const r).exp
  have hder2 : HasDerivAt (fun r ↦ K0 * exp ((-B) * r)) _ r :=
    ((hasDerivAt_id' _).const_mul (-B)).exp.const_mul K0
  rw [hder1.deriv, hder2.deriv]
  ring

/-- For the rising coefficient C(r) = K0·(1 + B·r), the coefficient in the adiabatic integrand at coupling lam is K0·(1 + 2·lam·B·r). -/
theorem adiabatic_integrand_of_rising_coefficient (lam r B K0 : ℝ) (hlam : 0 < lam) (hr : 0 < r) (hB : 0 < B) (hK0 : 0 < K0) :
    deriv (fun lam ↦ lam * K0 * (1 + B * lam * r)) lam = K0 * (1 + 2 * lam * B * r) := by
  have hder : HasDerivAt (fun lam ↦ lam * K0 * (1 + B * lam * r)) _ lam :=
    ((hasDerivAt_id' _).mul_const K0).fun_mul ((((hasDerivAt_id' _).const_mul B).mul_const r).const_add 1)
  rw [hder.deriv]
  ring

/-- For the falling coefficient C(r) = K0/(1 + B·r), the coefficient in the adiabatic integrand at coupling lam is K0/(1 + lam·B·r)². -/
theorem adiabatic_integrand_of_falling_coefficient (lam r B K0 : ℝ) (hlam : 0 < lam) (hr : 0 < r) (hB : 0 < B) (hK0 : 0 < K0) :
    deriv (fun lam ↦ lam * K0 / (1 + B * lam * r)) lam = K0 / (1 + lam * B * r) ^ 2 := by
  have hder : HasDerivAt (fun lam ↦ lam * K0 / (1 + B * lam * r)) _ lam :=
    ((hasDerivAt_id' _).mul_const K0).fun_div ((((hasDerivAt_id' _).const_mul B).mul_const r).const_add 1) (by positivity)
  rw [hder.deriv]
  ring

/-- For the falling coefficient C(r) = K0/(1 + B·r), the kinetic part −r·dC/dr equals K0·B·r/(1 + B·r)². -/
theorem kinetic_part_of_falling_coefficient (r B K0 : ℝ) (hr : 0 < r) (hB : 0 < B) (hK0 : 0 < K0) :
    (-r) * deriv (fun r ↦ K0 / (1 + B * r)) r = K0 * B * r / (1 + B * r) ^ 2 := by
  have hder : HasDerivAt (fun r ↦ K0 / (1 + B * r)) _ r :=
    (hasDerivAt_const _ K0).fun_div (((hasDerivAt_id' _).const_mul B).const_add 1) (by positivity)
  rw [hder.deriv]
  ring

/-- For the falling coefficient after compression by g, g·K0/(1 + B·r/g), the kinetic part, −r times its derivative with respect to r, equals K0·B·r/(1 + B·r/g)². The factor g appears only in the denominator. -/
theorem kinetic_part_of_falling_coefficient_under_compression (r B K0 g : ℝ) (hr : 0 < r) (hB : 0 < B) (hK0 : 0 < K0) (hg : 0 < g) :
    (-r) * deriv (fun r ↦ g * K0 / (1 + B * r / g)) r = K0 * B * r / (1 + B * r / g) ^ 2 := by
  have hder : HasDerivAt (fun r ↦ g * K0 / (1 + B * r / g)) _ r :=
    (hasDerivAt_const _ (g * K0)).fun_div ((((hasDerivAt_id' _).const_mul B).div_const g).const_add 1) (by positivity)
  rw [hder.deriv]
  field_simp
  ring

end PotentialAndKineticPartsOfThe
